import Mathlib

/-!
# Boson–vortex duality: dual action, Hall current and Pearl screening

Planar bosons (ħ = 1) of charge qq, stiffness Ks and compressibility chi carry mq flux quanta each, attached by a gauge field a. With phase φ, density deviation δρ and D = ∂φ − qq·A − a, the Lagrangian is −J^μD_μ + |J|²/(2Ks) − δρ²/(2chi) + a da/(4π·mq). The boson current is J = (curl b)/2π; vortices of strength lq have current (curl c)/2π. Fields are modelled by numbers, and Chern–Simons-type terms such as a db by products. Dv is a spatial component of D; bv stands for b or its time component b₀, Av for the electromagnetic potential A, and cv for c. Ey is a uniform electric field along the coordinate yy. For a thin superconducting film without attached flux, kk is the in-plane wavenumber and mu the vacuum permeability. All variables are taken positive.
-/

open Real

namespace BosonVortexDualityDualActionHall

/-- At the current J = Ks·Dv, the terms −J·Dv + J²/(2Ks) equal minus the kinetic energy Ks·Dv²/2. -/
theorem current_terms_equal_minus_kinetic_energy (Ks Dv : ℝ) (hKs : 0 < Ks) (hDv : 0 < Dv) :
    (-(Ks * Dv)) * Dv + (Ks * Dv) ^ 2 / (2 * Ks) = (-Ks) * Dv ^ 2 / 2 := by
  field_simp
  ring

/-- At a = −mq·bv, the coupling a·bv/(2π) and the Chern–Simons term a²/(4π·mq) add up to the dual Chern–Simons term −mq·bv²/(4π). -/
theorem flux_attachment_terms_equal_dual_chern_simons_term (mq bv : ℝ) (hmq : 0 < mq) (hbv : 0 < bv) :
    (-mq) * bv * bv / (2 * π) + ((-mq) * bv) ^ 2 / (4 * π * mq) = (-mq) * bv ^ 2 / (4 * π) := by
  field_simp
  ring

/-- With bv the time component b₀ and δρ = −mq·chi·bv, the terms −δρ²/(2chi) − mq·bv·δρ equal bv²/(8π²·Ks·ξ²), where 1/ξ = 2π·mq·√(Ks·chi). -/
theorem density_terms_equal_screening_term (Ks chi mq bv : ℝ) (hKs : 0 < Ks) (hchi : 0 < chi) (hmq : 0 < mq) (hbv : 0 < bv) :
    (-((-mq) * chi * bv) ^ 2) / (2 * chi) - mq * bv * ((-mq) * chi * bv) = bv ^ 2 * (2 * π * mq * √(Ks * chi)) ^ 2 / (8 * π ^ 2 * Ks) := by
  field_simp
  rw [Real.sq_sqrt (by positivity)]
  ring

/-- The hydrodynamic Lagrangian −mq·bv²/(4π) + (qq·Av + lq·cv)·bv/(2π) has zero derivative with respect to bv at bv = (qq·Av + lq·cv)/mq. -/
theorem hydrodynamic_lagrangian_stationary_point (mq qq lq Av cv : ℝ) (hmq : 0 < mq) (hqq : 0 < qq) (hlq : 0 < lq) (hAv : 0 < Av)
    (hcv : 0 < cv) :
    deriv (fun bv ↦ (-mq) * bv ^ 2 / (4 * π) + (qq * Av + lq * cv) * bv / (2 * π)) ((qq * Av + lq * cv) / mq) = 0 := by
  have hder : HasDerivAt (fun bv ↦ (-mq) * bv ^ 2 / (4 * π) + (qq * Av + lq * cv) * bv / (2 * π)) _ ((qq * Av + lq * cv) / mq) :=
    ((((hasDerivAt_id' _).fun_pow 2).const_mul (-mq)).div_const (4 * π)).fun_add (((hasDerivAt_id' _).const_mul (qq * Av + lq * cv)).div_const (2 * π))
  rw [hder.deriv]
  grind

/-- At bv = (qq·Av + lq·cv)/mq, the hydrodynamic Lagrangian is the sum of the Hall term qq²·Av²/(4π·mq), the vortex charge qq·lq/mq times Av·cv/(2π), and the exchange term lq²/(2mq) times cv²/(2π). -/
theorem stationary_lagrangian_splits_into_hall_charge_and_exchange_terms (mq qq lq Av cv : ℝ) (hmq : 0 < mq) (hqq : 0 < qq) (hlq : 0 < lq) (hAv : 0 < Av)
    (hcv : 0 < cv) :
    (-mq) * ((qq * Av + lq * cv) / mq) ^ 2 / (4 * π) + (qq * Av + lq * cv) * ((qq * Av + lq * cv) / mq) / (2 * π) = qq ^ 2 * Av ^ 2 / (4 * π * mq) + qq * lq / mq * Av * cv / (2 * π) + lq ^ 2 / (2 * mq) * cv * cv / (2 * π) := by
  field_simp
  ring

/-- For the dual potential b₀ = qq·Ey·yy/mq, the charge current along x, qq·(∂b₀/∂yy)/(2π), equals the Hall conductivity qq²/(2π·mq) times Ey. -/
theorem hall_current_from_linear_dual_potential (mq qq Ey yy : ℝ) (hmq : 0 < mq) (hqq : 0 < qq) (hEy : 0 < Ey) (hyy : 0 < yy) :
    qq * deriv (fun yy ↦ qq * Ey * yy / mq) yy / (2 * π) = qq ^ 2 * Ey / (2 * π * mq) := by
  have hder : HasDerivAt (fun yy ↦ qq * Ey * yy / mq) _ yy :=
    ((hasDerivAt_id' _).const_mul (qq * Ey)).div_const mq
  rw [hder.deriv]
  ring

/-- Take the Fourier component of the divergence of the dual electric field to be S = 4π²·Ks·lq·kk/(kk + 1/Λ), with inverse Pearl length 1/Λ = mu·qq²·Ks/2. It satisfies the dual Gauss law S = 4π²·Ks·(lq + qq·B/(2π)), where B = −mu·qq·S/(4π·kk) is the magnetic field of the film's own currents. -/
theorem pearl_screened_vortex_satisfies_dual_gauss_law (Ks qq lq kk mu : ℝ) (hKs : 0 < Ks) (hqq : 0 < qq) (hlq : 0 < lq) (hkk : 0 < kk)
    (hmu : 0 < mu) :
    4 * π ^ 2 * Ks * lq * kk / (kk + mu * qq ^ 2 * Ks / 2) = 4 * π ^ 2 * Ks * (lq + qq / (2 * π) * ((-mu) * qq / (4 * π * kk)) * 4 * π ^ 2 * Ks * lq * kk / (kk + mu * qq ^ 2 * Ks / 2)) := by
  field_simp
  ring

end BosonVortexDualityDualActionHall
